import Mathlib

/-!
# Two identities for s and p reflection from a coated resist at oblique incidence

A plane wave passes obliquely from an ambient medium through a single top coating into a resist. The interfaces are flat, and the media are homogeneous, isotropic, non-magnetic and lossless. The wave propagates in both ambient and resist. The theorems are algebraic steps in deciding whether the coating can cancel the s and p reflections together.

The refractive indices of ambient and resist are xa and xr. The numerical aperture of the ray is bb = xa·sin θ > 0, where θ is the angle of incidence. The normal components of the wave vector in ambient and resist, divided by the vacuum wavenumber, are ga = √(xa² − bb²) and gr = √(xr² − bb²). These are also the admittances for s polarisation, in units of the vacuum admittance. The admittances for p polarisation are xa²/ga and xr²/gr.
-/

open Real

namespace TwoIdentitiesForSAndP

/-- The square of xa·xr − bb² exceeds (xa² − bb²)(xr² − bb²), the product of the squared s admittances of ambient and resist, by exactly bb²(xr − xa)². -/
theorem index_aperture_difference_of_squares (xa xr bb : ℝ) (hxa : 0 < xa) (hxr : 0 < xr) (hbb : 0 < bb) :
    (xa * xr - bb ^ 2) ^ 2 - (xa ^ 2 - bb ^ 2) * (xr ^ 2 - bb ^ 2) = bb ^ 2 * (xr - xa) ^ 2 := by
  ring

/-- For nonzero ga and gr, the difference between the p admittances of ambient and resist equals the difference ga − gr between their s admittances times the factor 1 − bb²/(ga·gr). -/
theorem p_admittance_difference_factorization (xa xr bb ga gr : ℝ) (hxa : 0 < xa) (hxr : 0 < xr) (hbb : 0 < bb) (hne : ga ≠ 0)
    (hne1 : gr ≠ 0) (hne2 : ga * gr ≠ 0) (ega : ga = √(xa ^ 2 - bb ^ 2))
    (egr : gr = √(xr ^ 2 - bb ^ 2)) :
    xa ^ 2 / ga - xr ^ 2 / gr = (ga - gr) * (1 - bb ^ 2 / (ga * gr)) := by
  subst egr ega
  grind

end TwoIdentitiesForSAndP
